import Mathlib

/-!
# Gradient correction to the Euler–Heisenberg Lagrangian in a magnetic field

A Dirac fermion (mass m, charge magnitude ee, ħ=c=1, α=ee²/4π) occupies a static, slowly varying magnetic field B along z. Its one-loop Lagrangian is −(1/4π)∫dT exp(−m²T)K/T², with proper time T and heat-trace density K, whose two-gradient term is T(∇b)²f‴(bT)/(16πb), where f(s)=s·coth(s). Here b=ee·B, b1=db/dx, b2=d²b/dx²; in the first theorem alone, b=B and b1=|∇B|.

For B(x), the Landau oscillator state n (nu=2n+1, spin sg=±1) is perturbed by V₁=b1(bξ³−sg·ξ) and V₂=(b1²/4+b·b2/3)ξ⁴−sg·b2·ξ²/2, with ξ measured from the guiding centre, where b, b1, b2 are evaluated; shift1 is ⟨V₂⟩.

The Lagrangian's gradient correction is α(∇B)²Φ/(16πb), with Φ≈8b/(15m²) in weak fields. For the profile b∝sech²(x/L), t=tanh(x/L).

These expressions and the oscillator matrix elements are taken as given. The theorems check algebraic steps, with b, b1, b2 and t positive.
-/

open Real

namespace GradientCorrectionToTheEulerHeisenberg

/-- With b the field B itself and b1 = |∇B|, the proper-time weight −1/(4πT²) times the heat-trace factor T(ee·b1)²/(16π·ee·b) equals −ee·b1²/(64π²bT). -/
theorem gradient_term_proper_time_prefactor (b b1 ee T : ℝ) (hb : 0 < b) (hb1 : 0 < b1) (hee : 0 < ee) (hT : 0 < T) :
    (-(1 / (4 * π))) * (1 / T ^ 2) * (T / (ee * b)) * (ee * b1) ^ 2 / (16 * π) = (-ee) * b1 ^ 2 / (64 * π ^ 2 * b * T) := by
  field_simp
  ring

/-- The first-order shift from V₂, formed with ⟨ξ²⟩ = nu/(2b) and ⟨ξ⁴⟩ = 3(nu²+1)/(8b²), equals (3b1²/(32b²) + b2/(8b))(nu²+1) − sg·nu·b2/(4b). -/
theorem first_order_landau_level_shift (b b1 b2 sg n nu shift1 : ℝ) (hb : 0 < b) (hb1 : 0 < b1) (hb2 : 0 < b2)
    (enu : nu = 2 * n + 1)
    (eshift1 : shift1 = (b1 ^ 2 / 4 + b * b2 / 3) * 3 * (nu ^ 2 + 1) / (8 * b ^ 2) - sg * b2 * nu / (4 * b)) :
    shift1 = (3 * b1 ^ 2 / (32 * b ^ 2) + b2 / (8 * b)) * (nu ^ 2 + 1) - sg * nu * b2 / (4 * b) := by
  subst eshift1 enu
  field_simp
  ring

/-- For spin sg = +1, the four second-order terms of V₁, which connect n to n±1 and n±3, add up to b1²[24nu − 15(nu²+1)]/(32b²). -/
theorem second_order_landau_level_shift_spin_up (b b1 n nu : ℝ) (hb : 0 < b) (hb1 : 0 < b1) (enu : nu = 2 * n + 1) :
    b1 ^ 2 / (2 * b) * (n * (3 * n / 2 - 1) ^ 2 - (n + 1) * (3 * (n + 1) / 2 - 1) ^ 2) / (2 * b) + b1 ^ 2 / (8 * b) * (n * (n - 1) * (n - 2) - (n + 1) * (n + 2) * (n + 3)) / (6 * b) = b1 ^ 2 / (32 * b ^ 2) * (24 * nu - 15 * (nu ^ 2 + 1)) := by
  subst enu
  ring

/-- For spin sg = −1, the four second-order terms of V₁, which connect n to n±1 and n±3, add up to b1²[−24nu − 15(nu²+1)]/(32b²). -/
theorem second_order_landau_level_shift_spin_down (b b1 n nu : ℝ) (hb : 0 < b) (hb1 : 0 < b1) (enu : nu = 2 * n + 1) :
    b1 ^ 2 / (2 * b) * (n * (3 * n / 2 - (-1)) ^ 2 - (n + 1) * (3 * (n + 1) / 2 - (-1)) ^ 2) / (2 * b) + b1 ^ 2 / (8 * b) * (n * (n - 1) * (n - 2) - (n + 1) * (n + 2) * (n + 3)) / (6 * b) = b1 ^ 2 / (32 * b ^ 2) * ((-24) * nu - 15 * (nu ^ 2 + 1)) := by
  subst enu
  ring

/-- With the weak-field value Φ = (8/15)(b/m²), the coefficient ee²Φ/(64π²b) of (∇B)² in the Lagrangian equals α/(30πm²), independent of b. -/
theorem weak_field_gradient_coefficient (b m ee : ℝ) (hb : 0 < b) (hm : 0 < m) (hee : 0 < ee) :
    ee ^ 2 / (64 * π ^ 2 * b) * (8 / 15) * (b / m ^ 2) = ee ^ 2 / (4 * π) / (30 * π * m ^ 2) := by
  field_simp
  ring

/-- With (∇B/B)² = 4t²/L² for the sech² profile and the weak-field value Φ = 8b/(15m²), the gradient correction divided by αB²/2 equals 4t²/(15πm²L²). -/
theorem weak_field_relative_correction_for_sech_squared_profile (b L m t : ℝ) (hb : 0 < b) (hL : 0 < L) (hm : 0 < m) (ht : 0 < t) :
    2 * (4 * t ^ 2 / L ^ 2) / (16 * π * b) * (8 * b / (15 * m ^ 2)) = 4 * t ^ 2 / (15 * π * m ^ 2 * L ^ 2) := by
  field_simp
  ring

end GradientCorrectionToTheEulerHeisenberg
